import Mathlib

/-!
# The e_g orbitals directed along x and y in the standard e_g basis

In a cubic copper fluoride of the KCuF₃ kind, each Cu²⁺ ion (3d⁹) carries one hole, which is taken to occupy the two degenerate e_g orbitals. X, Y and Z are real Cartesian coordinates measured from the copper site along the cubic axes x, y and z. The two basis orbitals share a radial factor, and their angular functions are written as quadratic polynomials: fz = (2Z² − X² − Y²)/2 for the orbital 3z² − r², and fw = √3(X² − Y²)/2 for the orbital x² − y². These two definitions are the hypotheses of the theorems. The orbitals 3x² − r² and 3y² − r², which point along the x and y bonds, have the angular functions (2X² − Y² − Z²)/2 and (2Y² − X² − Z²)/2.
-/

open Real

namespace TheEGOrbitalsDirectedAlong

/-- The angular function of the orbital 3x² − r², directed along x, is the combination of the e_g basis functions fz and fw with coefficients −1/2 and √3/2. -/
theorem x_directed_orbital_in_eg_basis (X Y Z fw fz : ℝ) (efw : fw = √3 * (X ^ 2 - Y ^ 2) / 2)
    (efz : fz = (2 * Z ^ 2 - X ^ 2 - Y ^ 2) / 2) :
    (2 * X ^ 2 - Y ^ 2 - Z ^ 2) / 2 = (-fz) / 2 + √3 * fw / 2 := by
  subst efz efw
  field_simp
  rw [Real.sq_sqrt (by positivity)]
  ring

/-- The angular function of the orbital 3y² − r², directed along y, is the combination of the e_g basis functions fz and fw with coefficients −1/2 and −√3/2. -/
theorem y_directed_orbital_in_eg_basis (X Y Z fw fz : ℝ) (efw : fw = √3 * (X ^ 2 - Y ^ 2) / 2)
    (efz : fz = (2 * Z ^ 2 - X ^ 2 - Y ^ 2) / 2) :
    (2 * Y ^ 2 - X ^ 2 - Z ^ 2) / 2 = (-fz) / 2 - √3 * fw / 2 := by
  subst efz efw
  field_simp
  rw [Real.sq_sqrt (by positivity)]
  ring

end TheEGOrbitalsDirectedAlong
